import Mathlib

/-!
# Yield and density of CF₂ in the stepwise electron dissociation of CF₄

In a steady, stirred reactor, electrons dissociate a pure CF₄ feed irreversibly, CF₄ → CF₃ → CF₂ → CF → C, releasing one F atom per step. All species are pumped out with the same residence time t. A yield is the number of particles leaving per feed molecule.

When every step has the same frequency K, we write x = Kt, and q = x/(1+x) is the converted fraction of the feed. The CF₂ yield is then Y₂ = x²/(1+x)³, with peak value 4/27. Including fluorine, M = 1 + q + q² + q³ + q⁴ particles leave per feed molecule.

When the frequencies differ, a0, a1 and a2 are the dissociation frequencies of CF₄, CF₃ and CF₂, and Y₂ = (a0·t)(a1·t)/[(1+a0·t)(1+a1·t)(1+a2·t)].

These expressions for Y₂ and M come from the particle balances and are taken as given.
-/

open Real

namespace YieldAndDensityOfCfIn

/-- The cubic 2(1+x)³ − 27x², obtained by clearing denominators in the half-peak condition Y₂ = 2/27, factorises as (2x − 1)(x² − 10x − 2). -/
theorem cf2_half_peak_cubic_factorisation (x : ℝ) (hx : 0 < x) :
    2 * (1 + x) ^ 3 - 27 * x ^ 2 = (2 * x - 1) * (x ^ 2 - 10 * x - 2) := by
  ring

/-- For fixed positive dissociation frequencies a0, a1, a2 and positive residence time t, the quantity t·d(ln Y₂)/dt, that is d(ln Y₂)/d(ln t), equals 1/(1+a0·t) + 1/(1+a1·t) + 1/(1+a2·t) − 1. -/
theorem deriv_log_cf2_yield_wrt_log_residence_time (t a0 a1 a2 : ℝ) (ht : 0 < t) (ha0 : 0 < a0) (ha1 : 0 < a1) (ha2 : 0 < a2) :
    t * deriv (fun t ↦ log (a0 * t * a1 * t / ((1 + a0 * t) * (1 + a1 * t) * (1 + a2 * t)))) t = 1 / (1 + a0 * t) + 1 / (1 + a1 * t) + 1 / (1 + a2 * t) - 1 := by
  have hder : HasDerivAt (fun t ↦ log (a0 * t * a1 * t / ((1 + a0 * t) * (1 + a1 * t) * (1 + a2 * t)))) _ t :=
    (((((hasDerivAt_id' _).const_mul a0).mul_const a1).fun_mul (hasDerivAt_id' _)).fun_div (((((hasDerivAt_id' _).const_mul a0).const_add 1).fun_mul (((hasDerivAt_id' _).const_mul a1).const_add 1)).fun_mul (((hasDerivAt_id' _).const_mul a2).const_add 1)) (by positivity)).log (by positivity)
  rw [hder.deriv]
  field_simp
  ring

/-- For a positive feed conversion q ≠ 1, the number of particles leaving per feed molecule, M = 1 + q + q² + q³ + q⁴, equals (1 − q⁵)/(1 − q). -/
theorem particles_per_feed_molecule_closed_form (q : ℝ) (hq : 0 < q) (hne : 1 - q ≠ 0) :
    (1 - q ^ 5) / (1 - q) = 1 + q + q ^ 2 + q ^ 3 + q ^ 4 := by
  field_simp
  ring

/-- For x > 0, the product of x and the CF₂ yield x²/(1+x)³ equals the cube of the feed conversion x/(1+x). -/
theorem x_mul_cf2_yield_eq_conversion_cubed (x : ℝ) (hx : 0 < x) :
    x * x ^ 2 / (1 + x) ^ 3 = (x / (1 + x)) ^ 3 := by
  field_simp

/-- The product (2 − 3q)M, which arises in differentiating the CF₂ mole fraction q²(1 − q)/M with respect to q, expands to 2 − q − q² − q³ − q⁴ − 3q⁵. -/
theorem two_sub_three_q_mul_particles_per_feed_molecule_expansion (q : ℝ) (hq : 0 < q) :
    (2 - 3 * q) * (1 + q + q ^ 2 + q ^ 3 + q ^ 4) = 2 - q - q ^ 2 - q ^ 3 - q ^ 4 - 3 * q ^ 5 := by
  ring

end YieldAndDensityOfCfIn
